import Mathlib

/-!
# Height variance and net descent in a growing solid-on-solid film

A film consists of columns without vacancies or overhangs, with heights counted in layers. Atoms land on each column with equal probability and never leave. The height variance is the mean squared height minus the squared mean height.

For three columns of heights h1, h2, h3, the variance is w; w1, w2, w3 are the variances after adding one atom to column 1, 2, 3 respectively.

In ideal layer-by-layer growth, m layers are complete, the next has coverage x, and wlayer is the variance.

For two columns, an atom landing on the higher one moves to the lower with probability p; other atoms stay. An arrival reduces a nonzero height difference with probability b = (1+p)/2. In the stationary state, equal heights have probability π₀ = p/(1+p), and a difference k ≥ 1 has probability (π₀/b)rᵏ⁻¹, where r = (1−p)/(1+p).
-/

open Real

namespace HeightVarianceAndNetDescentIn

/-- In a film of three columns, moving an atom from the top of column 1 to the top of column 2 changes the height variance by −2/3 times the net number of levels descended, h1 − h2 − 1. -/
theorem three_column_variance_change_of_hop (h1 h2 h3 w : ℝ) (ew : w = (h1 ^ 2 + h2 ^ 2 + h3 ^ 2) / 3 - ((h1 + h2 + h3) / 3) ^ 2) :
    ((h1 - 1) ^ 2 + (h2 + 1) ^ 2 + h3 ^ 2) / 3 - ((h1 + h2 + h3) / 3) ^ 2 - w = (-2) * (h1 - h2 - 1) / 3 := by
  subst ew
  ring

/-- In a film of three columns, adding an atom to column 1 changes the height variance by (2(h1 − h̄) + 1 − 1/3)/3, where h̄ is the mean height before the arrival. -/
theorem three_column_variance_change_of_deposition (h1 h2 h3 w w1 : ℝ) (ew : w = (h1 ^ 2 + h2 ^ 2 + h3 ^ 2) / 3 - ((h1 + h2 + h3) / 3) ^ 2)
    (ew1 : w1 = ((h1 + 1) ^ 2 + h2 ^ 2 + h3 ^ 2) / 3 - ((h1 + 1 + h2 + h3) / 3) ^ 2) :
    w1 - w = (2 * (h1 - (h1 + h2 + h3) / 3) + 1 - 1 / 3) / 3 := by
  subst ew1 ew
  ring

/-- Averaged over the three equally likely landing columns, one arrival raises the height variance by (1 − 1/3)/3, whatever the heights are. -/
theorem three_column_mean_variance_gain_per_arrival (h1 h2 h3 w w1 w2 w3 : ℝ)
    (ew : w = (h1 ^ 2 + h2 ^ 2 + h3 ^ 2) / 3 - ((h1 + h2 + h3) / 3) ^ 2)
    (ew1 : w1 = ((h1 + 1) ^ 2 + h2 ^ 2 + h3 ^ 2) / 3 - ((h1 + 1 + h2 + h3) / 3) ^ 2)
    (ew2 : w2 = (h1 ^ 2 + (h2 + 1) ^ 2 + h3 ^ 2) / 3 - ((h1 + (h2 + 1) + h3) / 3) ^ 2)
    (ew3 : w3 = (h1 ^ 2 + h2 ^ 2 + (h3 + 1) ^ 2) / 3 - ((h1 + h2 + (h3 + 1)) / 3) ^ 2) :
    (w1 + w2 + w3) / 3 - w = (1 - 1 / 3) / 3 := by
  subst ew3 ew2 ew1 ew
  ring

/-- If a fraction x of the columns has height m + 1 and the rest has height m, the height variance is x(1 − x). -/
theorem layer_by_layer_variance_from_coverage (x m wlayer : ℝ) (hx : 0 < x)
    (ewlayer : wlayer = (1 - x) * m ^ 2 + x * (m + 1) ^ 2 - (m + x) ^ 2) :
    wlayer = x * (1 - x) := by
  subst ewlayer
  ring

/-- The expression (p/2)(π₀/b)/(1 − r)², the closed form for the stationary net descent per deposited atom in the two-column model, equals 1/4 for p > 0, independently of p. -/
theorem two_column_net_descent_expression_eq_quarter (p : ℝ) (hp : 0 < p) (hne : (1 - (1 - p) / (1 + p)) ^ 2 ≠ 0) :
    p / 2 * (p / (1 + p)) / ((1 + p) / 2) / (1 - (1 - p) / (1 + p)) ^ 2 = 1 / 4 := by
  grind

end HeightVarianceAndNetDescentIn
